import Mathlib

/-!
# Cell area of a register file stored in several copies

A register file is stored in k copies that hold the same data. Each copy has all W write ports, while the R read ports of the file are shared out among the copies. Cells are square, and their sides are measured in wire pitches: storage nodes and supply lines take up h, and each port of the copy adds 1. The part of the side without read ports is a = h + W. With R/k read ports in each copy, the cell area per stored bit of the file, summed over the copies, is k(a + R/k)² in squared pitches; this is called the even-sharing area. Here k is treated as a positive real number, and x is the ratio of k to R/a. The read port counts of individual copies are r1, r2 and r3. In a division of R by k, q is the quotient and s the remainder.
-/

open Real

namespace CellAreaOfARegisterFile

/-- For three copies, the squared deviations of the read port counts from their mean add up to the sum of the squared read port counts minus one third of the square of their total. -/
theorem sum_sq_deviations_of_read_ports_three_copies (r1 r2 r3 : ℝ) (hr1 : 0 < r1) (hr2 : 0 < r2) (hr3 : 0 < r3) :
    (r1 - (r1 + r2 + r3) / 3) ^ 2 + (r2 - (r1 + r2 + r3) / 3) ^ 2 + (r3 - (r1 + r2 + r3) / 3) ^ 2 = r1 ^ 2 + r2 ^ 2 + r3 ^ 2 - (r1 + r2 + r3) ^ 2 / 3 := by
  ring

/-- The derivative of the even-sharing area with respect to the number of copies k is a² − R²/k². -/
theorem deriv_even_sharing_area_wrt_copies (a R k : ℝ) (ha : 0 < a) (hR : 0 < R) (hk : 0 < k) :
    deriv (fun k ↦ k * (a + R / k) ^ 2) k = a ^ 2 - R ^ 2 / k ^ 2 := by
  have hder : HasDerivAt (fun k ↦ k * (a + R / k) ^ 2) _ k :=
    (hasDerivAt_id' _).fun_mul ((((hasDerivAt_const _ R).fun_div (hasDerivAt_id' _) (by positivity)).const_add a).fun_pow 2)
  rw [hder.deriv]
  grind

/-- When the number of copies is x times R/a, the even-sharing area divided by 4aR is 1/2 + (x + 1/x)/4. -/
theorem relative_area_in_terms_of_copy_ratio (a R x : ℝ) (ha : 0 < a) (hR : 0 < R) (hx : 0 < x) :
    x * R / a * (a + R / (x * R / a)) ^ 2 / (4 * a * R) = 1 / 2 + (x + 1 / x) / 4 := by
  field_simp
  ring

/-- Going from k to k + 1 copies changes the even-sharing area by a² − R²/(k(k + 1)). -/
theorem area_change_from_one_more_copy (a R k : ℝ) (ha : 0 < a) (hR : 0 < R) (hk : 0 < k) :
    (k + 1) * (a + R / (k + 1)) ^ 2 - k * (a + R / k) ^ 2 = a ^ 2 - R ^ 2 / (k * (k + 1)) := by
  field_simp
  ring

/-- Moving one read port from a copy with r1 read ports to a copy with r2 changes the sum of their squared read port counts by −2(r1 − r2 − 1). -/
theorem sum_sq_change_from_moving_one_read_port (r1 r2 : ℝ) (hr1 : 0 < r1) (hr2 : 0 < r2) :
    (r1 - 1) ^ 2 + (r2 + 1) ^ 2 - r1 ^ 2 - r2 ^ 2 = (-2) * (r1 - r2 - 1) := by
  ring

/-- If s copies have q + 1 read ports each and the other k − s copies have q each, the squared read port counts add up to R²/k + s(k − s)/k, where R = qk + s. -/
theorem sum_sq_read_ports_with_remainder (k q s : ℝ) (hk : 0 < k) (hq : 0 < q) (hs : 0 < s) :
    s * (q + 1) ^ 2 + (k - s) * q ^ 2 = (q * k + s) ^ 2 / k + s * (k - s) / k := by
  field_simp
  ring

end CellAreaOfARegisterFile
